import Mathlib

/-!
# Sodium chloride rejection by a nanofiltration membrane with a feed-side film

Sodium chloride solution flows steadily through a feed-side film and a nanofiltration membrane, without electric current and with constant coefficients. The volume flux is v, the bulk feed concentration b and the permeate concentration y, so the salt flux is v·y throughout.

The membrane has reflection coefficient q and salt permeability p (a velocity). Depth divided by thickness is x (0 at the feed face, 1 at the permeate face). With c, or prof, the concentration of free solution in equilibrium with the membrane at x, the salt flux is −p·dc/dx + (1 − q)·v·c. Rgen is the Spiegler-Kedem expression for the rejection 1 − y/c(0).

In the film, z is the distance from the bulk, d the salt diffusivity and f the mass transfer coefficient (d divided by film thickness). Finally, w = (1 − q)/p, and Rₒ = 1 − y/b is the observed rejection.
-/

open Real

namespace SodiumChlorideRejectionByANanofiltration

/-- For the membrane profile c(x) = y·[1 − q·exp(−(1 − q)·v·(1 − x)/p)]/(1 − q), the diffusive flux −p·dc/dx and the convective flux (1 − q)·v·c add up to the permeate salt flux v·y. -/
theorem membrane_profile_carries_permeate_salt_flux (q v p x y prof : ℝ) (hq : 0 < q) (hv : 0 < v) (hp : 0 < p) (hx : 0 < x) (hy : 0 < y)
    (hne : 1 - q ≠ 0)
    (eprof : prof = y * (1 - q * exp ((-(1 - q)) * v / p * (1 - x))) / (1 - q)) :
    (-p) * deriv (fun x ↦ y * (1 - q * exp ((-(1 - q)) * v / p * (1 - x))) / (1 - q)) x + (1 - q) * v * prof = v * y := by
  subst eprof
  have hder : HasDerivAt (fun x ↦ y * (1 - q * exp ((-(1 - q)) * v / p * (1 - x))) / (1 - q)) _ x :=
    ((((((hasDerivAt_id' _).const_sub 1).const_mul ((-(1 - q)) * v / p)).exp.const_mul q).const_sub 1).const_mul y).div_const (1 - q)
  rw [hder.deriv]
  field_simp
  ring

/-- With c(0) the value of the membrane profile at the feed face, the rejection 1 − y/c(0) equals the Spiegler-Kedem expression q·(1 − F)/(1 − q·F), where F = exp(−(1 − q)·v/p). -/
theorem membrane_profile_gives_spiegler_kedem_rejection (q v p y Rgen : ℝ) (hq : 0 < q) (hv : 0 < v) (hp : 0 < p) (hy : 0 < y)
    (hne : 1 - q * exp ((-(1 - q)) * v / p) ≠ 0)
    (hne1 : y * (1 - q * exp ((-(1 - q)) * v / p * (1 - 0))) / (1 - q) ≠ 0)
    (hne2 : 1 - q ≠ 0)
    (eRgen : Rgen = q * (1 - exp ((-(1 - q)) * v / p)) / (1 - q * exp ((-(1 - q)) * v / p))) :
    1 - y / (y * (1 - q * exp ((-(1 - q)) * v / p * (1 - 0))) / (1 - q)) = Rgen := by
  subst eRgen
  grind

/-- The reflection coefficient minus the Spiegler-Kedem rejection equals q·(1 − q)·F/(1 − q·F), where F = exp(−(1 − q)·v/p). -/
theorem gap_between_reflection_coefficient_and_rejection (q v p Rgen : ℝ) (hq : 0 < q) (hv : 0 < v) (hp : 0 < p)
    (hne : 1 - q * exp ((-(1 - q)) * v / p) ≠ 0)
    (eRgen : Rgen = q * (1 - exp ((-(1 - q)) * v / p)) / (1 - q * exp ((-(1 - q)) * v / p))) :
    q - Rgen = q * (1 - q) * exp ((-(1 - q)) * v / p) / (1 - q * exp ((-(1 - q)) * v / p)) := by
  subst eRgen
  grind

/-- For the film profile c(z) = y + (b − y)·exp(v·z/d), the net salt flux by convection and diffusion, v·c − d·dc/dz, equals the permeate salt flux v·y. -/
theorem film_profile_carries_permeate_salt_flux (v y z d b : ℝ) (hv : 0 < v) (hy : 0 < y) (hz : 0 < z) (hd : 0 < d) (hb : 0 < b) :
    v * (y + (b - y) * exp (v * z / d)) - d * deriv (fun z ↦ y + (b - y) * exp (v * z / d)) z = v * y := by
  have hder : HasDerivAt (fun z ↦ y + (b - y) * exp (v * z / d)) _ z :=
    ((((hasDerivAt_id' _).const_mul v).div_const d).exp.const_mul (b - y)).const_add y
  rw [hder.deriv]
  field_simp
  ring

/-- The product (1 − exp(−w·v))·exp(−v/f), which is the flux-dependent factor of the ratio Rₒ/(1 − Rₒ), has the derivative exp(−v/f)·[(w + 1/f)·exp(−w·v) − 1/f] with respect to the volume flux v. -/
theorem flux_derivative_of_observed_rejection_ratio_factor (v w f : ℝ) (hv : 0 < v) (hw : 0 < w) (hf : 0 < f) :
    deriv (fun v ↦ (1 - exp ((-w) * v)) * exp ((-v) / f)) v = exp ((-v) / f) * ((w + 1 / f) * exp ((-w) * v) - 1 / f) := by
  have hder : HasDerivAt (fun v ↦ (1 - exp ((-w) * v)) * exp ((-v) / f)) _ v :=
    (((hasDerivAt_id' _).const_mul (-w)).exp.const_sub 1).fun_mul ((hasDerivAt_id' _).fun_neg.div_const f).exp
  rw [hder.deriv]
  ring

end SodiumChlorideRejectionByANanofiltration
